import Mathlib

/-!
# Freezing of a liquid in the space between two lines

A pure solid grows from above into a liquid-filled space of width Ss between rigid vertical walls. The liquid is held at pressure p₀; the incompressible solid has excess pressure fs. Ts is the temperature, Tms the melting temperature at p₀, and rs the solid's density. Per unit mass, Ls is the latent heat, Ls/Tms the entropy of melting, and e0 and s0 the solid's enthalpy at p₀ and entropy, all constant.

The solid–liquid interfacial energy is gs, and cs = −cos θ, with θ Young's contact angle through the solid; gs·cs is the wall–solid minus the wall–liquid energy. A flat front at depth z has grand potential Ω = (2·gs·cs − fs·Ss)·z + gs·Ss per unit length along the lines, up to a constant. A circular-arc front subtending the angle 2·ph at its centre has length Ss·ph/sin ph.
-/

open Real

namespace FreezingOfALiquidInThe

/-- At the excess pressure rs·Ls·(Tms − Ts)/Tms, the chemical potential per unit mass of the solid, e0 − Ts·s0 plus that pressure divided by rs, equals that of the liquid at p₀, e0 + Ls − Ts·(s0 + Ls/Tms). -/
theorem chemical_potentials_equal_at_excess_pressure (Ts Tms Ls rs s0 e0 : ℝ) (hTs : 0 < Ts) (hTms : 0 < Tms) (hLs : 0 < Ls) (hrs : 0 < rs)
    (hs0 : 0 < s0) (he0 : 0 < e0) :
    e0 - Ts * s0 + rs * Ls * (Tms - Ts) / Tms / rs = e0 + Ls - Ts * (s0 + Ls / Tms) := by
  field_simp
  ring

/-- For ph > 0 with sin ph ≠ 0, the length of the arc-shaped front in units of the width, ph/sin ph, has the derivative (sin ph − ph·cos ph)/sin² ph with respect to the half-angle ph. -/
theorem deriv_scaled_arc_length_wrt_half_angle (ph : ℝ) (hph : 0 < ph) (hne : sin ph ≠ 0) (hne1 : (sin ph) ^ 2 ≠ 0) :
    deriv (fun ph ↦ ph / sin ph) ph = (sin ph - ph * cos ph) / (sin ph) ^ 2 := by
  have hder : HasDerivAt (fun ph ↦ ph / sin ph) _ ph :=
    (hasDerivAt_id' _).fun_div (hasDerivAt_id' _).sin hne
  rw [hder.deriv]
  ring

/-- For a flat front with all parameters positive, the outward force on a wall per unit length, −∂Ω/∂Ss, equals fs·z − gs: the excess pressure acting over the frozen depth, less the pull of the front. -/
theorem outward_wall_force_of_flat_front (z cs fs gs Ss : ℝ) (hz : 0 < z) (hcs : 0 < cs) (hfs : 0 < fs) (hgs : 0 < gs)
    (hSs : 0 < Ss) :
    -deriv (fun Ss ↦ (2 * gs * cs - fs * Ss) * z + gs * Ss) Ss = fs * z - gs := by
  have hder : HasDerivAt (fun Ss ↦ (2 * gs * cs - fs * Ss) * z + gs * Ss) _ Ss :=
    ((((hasDerivAt_id' _).const_mul fs).const_sub (2 * gs * cs)).mul_const z).fun_add ((hasDerivAt_id' _).const_mul gs)
  rw [hder.deriv]
  ring

end FreezingOfALiquidInThe
